import Mathlib

/-!
# Particle transport through a thermophoretic barrier above a wafer

Germanium particles are suspended in hydrogen above an absorbing wafer. The height above the wafer is z and the distance from the flow axis is r. The gas flow is assumed to have vertical velocity −bs·z² and radial velocity bs·r·z, with a constant bs > 0. The particles also have a constant upward thermophoretic drift velocity Vs and a constant diffusivity Ds; gravity, particle inertia and coagulation are left out. A steady concentration n(z) then obeys (Vs − bs·z²)·n′ = Ds·n″, where primes denote derivatives with respect to z.

The exponent (Vs·z − bs·z³/3)/Ds in the concentration gradient peaks at the height δ = √(Vs/bs). The dimensionless barrier strength is q = Vs·δ/Ds, and x is the scaled distance from the peak, defined by z = δ·(1 + x/√q). With s = z/δ, the exponent reads q·(s − s³/3).
-/

open Real

namespace ParticleTransportThroughAThermophoreticBarrier

/-- The axisymmetric flow with radial velocity bs·r·z and vertical velocity −bs·z² has zero divergence in cylindrical coordinates, for r > 0 and z > 0. -/
theorem gas_flow_is_divergence_free (z r bs : ℝ) (hz : 0 < z) (hr : 0 < r) (hbs : 0 < bs) :
    deriv (fun r ↦ r * bs * r * z) r / r + deriv (fun z ↦ (-bs) * z ^ 2) z = 0 := by
  have hder1 : HasDerivAt (fun r ↦ r * bs * r * z) _ r :=
    (((hasDerivAt_id' _).mul_const bs).fun_mul (hasDerivAt_id' _)).mul_const z
  have hder2 : HasDerivAt (fun z ↦ (-bs) * z ^ 2) _ z :=
    ((hasDerivAt_id' _).fun_pow 2).const_mul (-bs)
  rw [hder1.deriv, hder2.deriv]
  field_simp
  ring

/-- The function g(z) = exp((Vs·z − bs·z³/3)/Ds) satisfies Ds·g′ = (Vs − bs·z²)·g for z > 0. This is the steady drift–diffusion equation with g in place of the concentration gradient n′. -/
theorem exponential_gradient_solves_steady_drift_diffusion (z Vs bs Ds : ℝ) (hz : 0 < z) (hVs : 0 < Vs) (hbs : 0 < bs) (hDs : 0 < Ds) :
    Ds * deriv (fun z ↦ exp ((Vs * z - bs * z ^ 3 / 3) / Ds)) z = (Vs - bs * z ^ 2) * exp ((Vs * z - bs * z ^ 3 / 3) / Ds) := by
  have hder : HasDerivAt (fun z ↦ exp ((Vs * z - bs * z ^ 3 / 3) / Ds)) _ z :=
    ((((hasDerivAt_id' _).const_mul Vs).fun_sub ((((hasDerivAt_id' _).fun_pow 3).const_mul bs).div_const 3)).div_const Ds).exp
  rw [hder.deriv]
  field_simp
  ring

/-- For q > 0 and s = 1 + x/√q, the exponent q·(s − s³/3) equals exactly 2q/3 − x² − x³/(3√q): the peak value, a Gaussian term and a cubic term. -/
theorem barrier_exponent_expanded_about_peak (q x : ℝ) (hq : 0 < q) :
    q * (1 + x / √q - (1 + x / √q) ^ 3 / 3) = 2 * q / 3 - x ^ 2 - x ^ 3 / (3 * √q) := by
  grind

end ParticleTransportThroughAThermophoreticBarrier
